import Mathlib

/-!
# Gas pressures in the etching of silicon dioxide by a sealed HF fill

A sealed chamber is filled once with HF gas, which removes solid silicon dioxide by the reaction SiO₂ + 4 HF → SiF₄ + 2 H₂O. The gas is ideal and stays at one temperature, and no species condenses or sticks to the walls. The gas volume is held fixed, except where the space left by the removed oxide is counted.

The symbol q is the initial partial pressure of HF, and x is the converted fraction of the initial HF. The initial partial pressures of water vapour and of an inert gas are w and b. Vg is the gas volume at the fill, th is the molar gas constant times the temperature, vm is the volume of oxide per mole of SiO₂, and Ps is the standard pressure.
-/

open Real

namespace GasPressuresInTheEtchingOf

/-- The partial pressures of HF, SiF₄, water vapour and inert gas at converted fraction x add up to the initial total pressure minus x q/4. -/
theorem total_pressure_at_converted_fraction (q w b x : ℝ) (hq : 0 < q) (hw : 0 < w) (hb : 0 < b) (hx : 0 < x) :
    q * (1 - x) + x * q / 4 + w + x * q / 2 + b = q + w + b - x * q / 4 := by
  ring

/-- At complete conversion, with the gas also filling the space left by the removed oxide, the pressure of the added water vapour is q/2 divided by 1 + q vm/(4 th). -/
theorem added_water_pressure_with_oxide_space (q Vg th vm : ℝ) (hq : 0 < q) (hVg : 0 < Vg) (hth : 0 < th) (hvm : 0 < vm) :
    q * Vg / (2 * th) * th / (Vg + q * Vg * vm / (4 * th)) = q / 2 / (1 + q * vm / (4 * th)) := by
  field_simp

/-- For a fill without initial water, the reaction quotient formed from the partial pressures relative to Ps equals x³ Ps/(16 q (1 − x)⁴). -/
theorem reaction_quotient_from_converted_fraction (q Ps x : ℝ) (hq : 0 < q) (hPs : 0 < Ps) (hx : 0 < x) (hne : (q * (1 - x) / Ps) ^ 4 ≠ 0)
    (hne1 : 16 * q * (1 - x) ^ 4 ≠ 0) :
    x * q / 4 / Ps * (x * q / 2 / Ps) ^ 2 / (q * (1 - x) / Ps) ^ 4 = x ^ 3 * Ps / (16 * q * (1 - x) ^ 4) := by
  field_simp
  ring

/-- The derivative of the logarithm of x³/(1 − x)⁴ with respect to the converted fraction x is 3/x + 4/(1 − x). -/
theorem log_derivative_of_conversion_factor (x : ℝ) (hx : 0 < x) (hne : (1 - x) ^ 4 ≠ 0) (hne1 : 1 - x ≠ 0) :
    deriv (fun x ↦ log (x ^ 3 / (1 - x) ^ 4)) x = 3 / x + 4 / (1 - x) := by
  have hder : HasDerivAt (fun x ↦ log (x ^ 3 / (1 - x) ^ 4)) _ x :=
    (((hasDerivAt_id' _).fun_pow 3).fun_div (((hasDerivAt_id' _).const_sub 1).fun_pow 4) hne).log (by positivity)
  rw [hder.deriv]
  field_simp
  ring

end GasPressuresInTheEtchingOf
